import Mathlib

/-!
# Resistance drift of a phase-change line cell with a parallel liner

A line cell (length LL, width ww) is a phase-change film on a conducting liner, with an amorphous segment of length aa. The ohmic layers conduct in parallel; successive slices add in series. Sheet resistances are sa (amorphous), sc (crystalline) and sl (liner). The segment's amorphous resistance ra and liner resistance rl give Rp = ra·rl/(ra + rl). Only the amorphous resistivity drifts: at fixed temperature it grows between times t₀ and t by the factor us = (t/t₀)^n, with intrinsic exponent n. The effective exponent ∂ln Rp/∂ln t is then n·rl/(ra + rl), taken as given. xs is ra/rl: at t₀ in theorems containing us, otherwise before a change that multiplies it by lam. Where present, ri is a constant interface resistance in series with the liner beneath the segment.
-/

open Real

namespace ResistanceDriftOfAPhaseChange

/-- The effective exponent n·rl/(ra + rl) equals the intrinsic exponent divided by 1 + ra/rl. -/
theorem effective_exponent_in_terms_of_resistance_ratio (ra rl n : ℝ) (hra : 0 < ra) (hrl : 0 < rl) (hn : 0 < n) :
    n * rl / (ra + rl) = n / (1 + ra / rl) := by
  field_simp
  ring

/-- When the ratio ra/rl drifts from xs to xs·us at fixed rl, the relative rise of the segment resistance Rp is (us − 1)/(1 + xs·us). -/
theorem accumulated_relative_rise_of_segment_resistance (xs us : ℝ) (hxs : 0 < xs) (hus : 0 < us) :
    xs * us / (1 + xs * us) / (xs / (1 + xs)) - 1 = (us - 1) / (1 + xs * us) := by
  field_simp
  ring

/-- The derivative of the accumulated relative rise of Rp with respect to the drift factor us is (1 + xs)/(1 + xs·us)². -/
theorem derivative_of_accumulated_rise_wrt_drift_factor (xs us : ℝ) (hxs : 0 < xs) (hus : 0 < us) :
    deriv (fun us ↦ (us - 1) / (1 + xs * us)) us = (1 + xs) / (1 + xs * us) ^ 2 := by
  have hder : HasDerivAt (fun us ↦ (us - 1) / (1 + xs * us)) _ us :=
    ((hasDerivAt_id' _).sub_const 1).fun_div (((hasDerivAt_id' _).const_mul xs).const_add 1) (by positivity)
  rw [hder.deriv]
  ring

/-- Multiplying the resistance ratio xs by lam at fixed n multiplies the effective exponent by 1/((1 − f) + f·lam), where f = xs/(1 + xs) is the liner's share of the current before the change. -/
theorem exponent_response_to_scaling_resistance_ratio (n xs lam : ℝ) (hn : 0 < n) (hxs : 0 < xs) (hlam : 0 < lam)
    (hne : 1 - xs / (1 + xs) + lam * xs / (1 + xs) ≠ 0) :
    n / (1 + lam * xs) / (n / (1 + xs)) = 1 / (1 - xs / (1 + xs) + lam * xs / (1 + xs)) := by
  grind

/-- The estimate 1/lam for the factor by which the effective exponent changes has the relative error (1/lam − 1)/(1 + xs) with respect to the exact factor (1 + xs)/(1 + lam·xs). -/
theorem relative_error_of_inverse_scaling_estimate (xs lam : ℝ) (hxs : 0 < xs) (hlam : 0 < lam) :
    1 / lam / ((1 + xs) / (1 + lam * xs)) - 1 = (1 / lam - 1) / (1 + xs) := by
  field_simp
  ring

/-- The read window, the relative excess of the cell's resistance over that of the fully crystalline lined cell, equals (aa/LL)·(sa/sc − 1) divided by 1 + sa/sl. -/
theorem read_window_of_lined_cell (sa sc sl aa LL ww : ℝ) (hsa : 0 < sa) (hsc : 0 < sc) (hsl : 0 < sl) (haa : 0 < aa)
    (hLL : 0 < LL) (hww : 0 < ww) :
    (aa / ww * sa * sl / (sa + sl) + (LL - aa) / ww * sc * sl / (sc + sl)) / (LL / ww * sc * sl / (sc + sl)) - 1 = aa / LL * (sa / sc - 1) / (1 + sa / sl) := by
  field_simp
  ring

/-- With the interface resistance ri in the liner branch, the ratio of the amorphous resistance to the resistance of that branch is sa·aa/(sl·aa + ww·ri). -/
theorem resistance_ratio_with_interface_resistance (sa sl aa ww ri : ℝ) (hsa : 0 < sa) (hsl : 0 < sl) (haa : 0 < aa) (hww : 0 < ww)
    (hri : 0 < ri) :
    sa * aa / ww / (sl * aa / ww + ri) = sa * aa / (sl * aa + ww * ri) := by
  field_simp

/-- With the interface resistance ri, the derivative of the ratio of amorphous to liner-branch resistance with respect to the segment length aa is sa·ww·ri/(sl·aa + ww·ri)². -/
theorem derivative_of_resistance_ratio_wrt_segment_length (sa sl aa ww ri : ℝ) (hsa : 0 < sa) (hsl : 0 < sl) (haa : 0 < aa) (hww : 0 < ww)
    (hri : 0 < ri) :
    deriv (fun aa ↦ sa * aa / (sl * aa + ww * ri)) aa = sa * ww * ri / (sl * aa + ww * ri) ^ 2 := by
  have hder : HasDerivAt (fun aa ↦ sa * aa / (sl * aa + ww * ri)) _ aa :=
    ((hasDerivAt_id' _).const_mul sa).fun_div (((hasDerivAt_id' _).const_mul sl).add_const (ww * ri)) (by positivity)
  rw [hder.deriv]
  ring

/-- The effective exponent n/(1 + ra/rl) equals n·(rl − Rp)/rl, the intrinsic exponent times the relative gap between the liner resistance and the segment resistance. -/
theorem effective_exponent_from_remaining_resistance_gap (ra rl n : ℝ) (hra : 0 < ra) (hrl : 0 < rl) (hn : 0 < n) :
    n * (rl - ra * rl / (ra + rl)) / rl = n / (1 + ra / rl) := by
  field_simp
  ring

/-- Compare a cell with doubled intrinsic exponent (drift factor us²) with the original cell (drift factor us), at the same rl and xs. The ratio of their gaps rl − Rp, doubled to original, minus 1/2 equals −(xs·us² − 2·xs·us − 1)/(2·(1 + xs·us²)). -/
theorem gap_ratio_minus_half_for_doubled_intrinsic_exponent (rl xs us : ℝ) (hrl : 0 < rl) (hxs : 0 < xs) (hus : 0 < us)
    (hne : rl - rl * xs * us / (1 + xs * us) ≠ 0) :
    (rl - rl * xs * us ^ 2 / (1 + xs * us ^ 2)) / (rl - rl * xs * us / (1 + xs * us)) - 1 / 2 = (-(xs * us ^ 2 - 2 * xs * us - 1)) / (2 * (1 + xs * us ^ 2)) := by
  field_simp
  ring

end ResistanceDriftOfAPhaseChange
